import Mathlib

/-!
# TiN growth in a blind hole: boundary values of the thickness profile and the end-face correction

TiN grows from TiCl₄ and excess NH₃ in a long blind cylindrical hole of depth Ls and diameter ds, held fixed, at uniform temperature. TiCl₄ moves by one-dimensional Knudsen diffusion and sticks to the wall with constant probability ss ≪ 1. The Thiele modulus is φ = (Ls/ds)·√(3·ss). Without uptake on the end face, the sidewall thickness at depth z, relative to that at the mouth, is cosh(φ(1 − z/Ls))/cosh φ; the relative TiCl₄ density has the same profile.

If the end face reacts with the same probability, the mouth-to-bottom thickness ratio is F = cosh x + (w·x/4)·sinh x, where x is the Thiele modulus φ and w = ds/Ls is the inverse aspect ratio. Since ss ∝ x² for a given hole, including the end face at a fixed measured F changes the inferred ln ss, to first order, by w times −2(∂F/∂w)/(x·∂F/∂x), evaluated at w = 0.
-/

open Real

namespace TinGrowthInABlindHole

/-- The relative thickness profile without end-face uptake has zero derivative with respect to depth z at the bottom of the hole, z = Ls. -/
theorem thickness_profile_slope_zero_at_bottom (Ls ds ss : ℝ) (hLs : 0 < Ls) (hds : 0 < ds) (hss : 0 < ss) :
    deriv (fun z ↦ cosh (Ls / ds * √(3 * ss) * (1 - z / Ls)) / cosh (Ls / ds * √(3 * ss))) Ls = 0 := by
  have hder : HasDerivAt (fun z ↦ cosh (Ls / ds * √(3 * ss) * (1 - z / Ls)) / cosh (Ls / ds * √(3 * ss))) _ Ls :=
    ((((hasDerivAt_id' _).div_const Ls).const_sub 1).const_mul (Ls / ds * √(3 * ss))).cosh.div_const (cosh (Ls / ds * √(3 * ss)))
  rw [hder.deriv]
  simp only [Real.sinh_eq, Real.cosh_eq, Real.tanh_eq_sinh_div_cosh]
  field_simp
  ring

/-- The relative thickness profile without end-face uptake equals 1 at the mouth of the hole, z = 0. -/
theorem thickness_profile_eq_one_at_mouth (Ls ds ss : ℝ) (hLs : 0 < Ls) (hds : 0 < ds) (hss : 0 < ss) :
    cosh (Ls / ds * √(3 * ss) * (1 - 0 / Ls)) / cosh (Ls / ds * √(3 * ss)) = 1 := by
  field_simp
  ring

/-- For x > 0 and a nonzero denominator, −2(∂F/∂w)/(x·∂F/∂x) at w = 0 equals −1/2. This expression is the first-order coefficient of w = ds/Ls in the end-face correction to the logarithm of the inferred sticking probability. -/
theorem end_face_log_sticking_coefficient_eq_neg_half (x : ℝ) (hx : 0 < x) (hne : x * deriv (fun x ↦ cosh x + 0 * x / 4 * sinh x) x ≠ 0) :
    (-2) * deriv (fun w ↦ cosh x + w * x / 4 * sinh x) 0 / (x * deriv (fun x ↦ cosh x + 0 * x / 4 * sinh x) x) = (-1) / 2 := by
  have hder1 : HasDerivAt (fun w ↦ cosh x + w * x / 4 * sinh x) _ 0 :=
    ((((hasDerivAt_id' _).mul_const x).div_const 4).mul_const (sinh x)).const_add (cosh x)
  have hder2 : HasDerivAt (fun x ↦ cosh x + 0 * x / 4 * sinh x) _ x :=
    (hasDerivAt_id' _).cosh.fun_add ((((hasDerivAt_id' _).const_mul 0).div_const 4).fun_mul (hasDerivAt_id' _).sinh)
  rw [hder1.deriv, hder2.deriv]
  field_simp
  ring

end TinGrowthInABlindHole
